import Mathlib

/-!
# Second-order phonon-induced shift of a defect level

A point defect has two localized orbitals, the upper one higher in energy by D. One vibrational mode with phonon energy w = ħω mixes them through the off-diagonal coupling g(b + b†), where b annihilates a phonon and g is the coupling energy. Before an electron arrives, the mode is a free oscillator in thermal equilibrium with mean phonon number n. Second-order perturbation theory, averaged over the thermal phonon distribution, gives the shift of the levels that start from the lower orbital as −g²[(n + 1)/(D + w) + n/(D − w)]. This expression is the starting point here. The first term comes from states with one phonon more, the second from states with one phonon fewer.
-/

open Real

namespace SecondOrderPhononInducedShiftOf

/-- Away from the resonance D = w, the second-order shift equals −g²/(D + w), which does not contain the mean phonon number, minus 2g²nD/(D² − w²), which is proportional to it. -/
theorem second_order_shift_eq_phonon_vacuum_term_plus_thermal_term (D g w n : ℝ) (hD : 0 < D) (hg : 0 < g) (hw : 0 < w) (hn : 0 < n) (hne : D - w ≠ 0)
    (hne1 : D ^ 2 - w ^ 2 ≠ 0) :
    (-g ^ 2) * ((n + 1) / (D + w) + n / (D - w)) = (-g ^ 2) / (D + w) - 2 * g ^ 2 * n * D / (D ^ 2 - w ^ 2) := by
  field_simp
  ring

/-- With the orbital splitting set to zero, the second-order shift expression equals −g²/w, whatever the mean phonon number n > 0. -/
theorem second_order_shift_at_zero_splitting (g w n : ℝ) (hg : 0 < g) (hw : 0 < w) (hn : 0 < n) (hne : 0 + w ≠ 0) (hne1 : 0 - w ≠ 0) :
    (-g ^ 2) * ((n + 1) / (0 + w) + n / (0 - w)) = (-g ^ 2) / w := by
  ring

end SecondOrderPhononInducedShiftOf
